import Mathlib

/-!
# Delay of a sticky gas in a long tube

A gas in molecular flow passes through a long round tube of length L1 and inner diameter d1. Tube and wall are empty at first; then the gas in front of the inlet is held at number density n1, and the outlet is pumped. Every molecule that hits the wall sticks for the mean time t1 and leaves from the same place by the cosine law, at the wall temperature. The mean molecular speed in the gas is v1, and D1 is the effective diffusion coefficient, with adsorption included.

The axial distance from the inlet is x. The accumulated deficit at x is the time integral of the steady gas density minus the actual one. The delay lags is the time at which the late straight line of the delivered number of molecules, extended back, crosses zero.
-/

open Real

namespace DelayOfAStickyGasIn

/-- The accumulated deficit n1·x·(L1 − x)·(2·L1 − x)/(6·D1·L1) has the slope −n1·L1/(6·D1) with respect to x at the outlet, x = L1. -/
theorem slope_of_accumulated_deficit_at_outlet (L1 D1 n1 : ℝ) (hL1 : 0 < L1) (hD1 : 0 < D1) (hn1 : 0 < n1) :
    deriv (fun x ↦ n1 * x * (L1 - x) * (2 * L1 - x) / (6 * D1 * L1)) L1 = (-n1) * L1 / (6 * D1) := by
  have hder : HasDerivAt (fun x ↦ n1 * x * (L1 - x) * (2 * L1 - x) / (6 * D1 * L1)) _ L1 :=
    ((((hasDerivAt_id' _).const_mul n1).fun_mul ((hasDerivAt_id' _).const_sub L1)).fun_mul ((hasDerivAt_id' _).const_sub (2 * L1))).div_const (6 * D1 * L1)
  rw [hder.deriv]
  field_simp
  ring

/-- If the delay is L1²/(6·D) with the diffusion coefficient D = (d1·v1/3)/(1 + v1·t1/d1), then it equals L1²/(2·d1²) times the sum of the mean sojourn time t1 and the mean flight time d1/v1. -/
theorem delay_eq_sojourn_plus_flight_time_form (d1 v1 L1 t1 lags : ℝ) (hd1 : 0 < d1) (hv1 : 0 < v1) (hL1 : 0 < L1) (ht1 : 0 < t1)
    (elags : lags = L1 ^ 2 / (6 * (d1 * v1 / 3) / (1 + v1 * t1 / d1))) :
    lags = L1 ^ 2 / (2 * d1 ^ 2) * (t1 + d1 / v1) := by
  subst elags
  field_simp
  ring

end DelayOfAStickyGasIn
